import Mathlib

/-!
# Buckling of clamped microbeams as a gauge of film strain

A slender Euler–Bernoulli beam of length Ls, width bs, thickness ts and Young's modulus Es is clamped at both ends. It carries a uniform mismatch strain es (positive in compression) and takes the state of least elastic energy; strains and slopes are small. Js = bs·ts³/12 is its section's second moment of area, and ecs = π²ts²/(3Ls²) is the critical strain. Ds is the relative length gained by deflecting, x the axial position measured from mid-span, and Amp the buckling amplitude.

Taken as given are the critical force 4π²·Es·Js/Ls², the buckled shape (Amp/2)(1 + cos(2πx/Ls)), the least energy at fixed Ds, ½Es·bs·ts·Ls·[(es − Ds)² + 2ecs·Ds], and the amplitude (2Ls/π)√(es − ecs) for es > ecs. Qa and Qb are the squared amplitudes of buckled beams of lengths La and Lb; rs is the length ratio of neighbouring beams in an array.
-/

open Real

namespace BucklingOfClampedMicrobeamsAsA

/-- The critical force 4π²·Es·Js/Ls² divided by the axial stiffness Es·bs·ts equals the critical strain π²ts²/(3Ls²), which contains neither Young's modulus nor the width. -/
theorem critical_force_over_axial_stiffness_eq_critical_strain (Ls ts bs Es Js ecs : ℝ) (hLs : 0 < Ls) (hts : 0 < ts) (hbs : 0 < bs) (hEs : 0 < Es)
    (eJs : Js = bs * ts ^ 3 / 12) (eecs : ecs = π ^ 2 * ts ^ 2 / (3 * Ls ^ 2)) :
    4 * π ^ 2 * Es * Js / Ls ^ 2 / (Es * bs * ts) = ecs := by
  subst eecs eJs
  field_simp
  ring

/-- At mid-span, x = 0, the buckled shape has the deflection Amp. -/
theorem midspan_deflection_eq_amplitude (Ls Amp : ℝ) (hLs : 0 < Ls) (hAmp : 0 < Amp) :
    Amp / 2 * (1 + cos (2 * π * 0 / Ls)) = Amp := by
  norm_num

/-- The energy in units of ½Es·bs·ts·Ls, (es − Ds)² + 2ecs·Ds, equals the square (Ds − es + ecs)² plus the terms 2es·ecs − ecs², which do not depend on Ds. -/
theorem reduced_energy_completed_square (Ls ts es Ds ecs : ℝ) (hLs : 0 < Ls) (hts : 0 < ts) (hes : 0 < es) (hDs : 0 < Ds)
    (eecs : ecs = π ^ 2 * ts ^ 2 / (3 * Ls ^ 2)) :
    (es - Ds) ^ 2 + 2 * ecs * Ds = (Ds - es + ecs) ^ 2 + 2 * es * ecs - ecs ^ 2 := by
  subst eecs
  ring

/-- At a position x > 0, the slope of the buckled shape is −(π·Amp/Ls)·sin(2πx/Ls). -/
theorem slope_of_buckled_shape (x Ls Amp : ℝ) (hx : 0 < x) (hLs : 0 < Ls) (hAmp : 0 < Amp) :
    deriv (fun x ↦ Amp / 2 * (1 + cos (2 * π * x / Ls))) x = (-π) * Amp / Ls * sin (2 * π * x / Ls) := by
  have hder : HasDerivAt (fun x ↦ Amp / 2 * (1 + cos (2 * π * x / Ls))) _ x :=
    ((((hasDerivAt_id' _).const_mul (2 * π)).div_const Ls).cos.const_add 1).const_mul (Amp / 2)
  rw [hder.deriv]
  ring

/-- The expression (2Ls/π)²(es − ecs) for the squared amplitude of a buckled beam equals 4es·Ls²/π² − 4ts²/3, a straight line in Ls² with slope 4es/π² and intercept −4ts²/3. -/
theorem squared_amplitude_linear_in_squared_length (Ls ts es ecs : ℝ) (hLs : 0 < Ls) (hts : 0 < ts) (hes : 0 < es)
    (eecs : ecs = π ^ 2 * ts ^ 2 / (3 * Ls ^ 2)) :
    (2 * Ls / π) ^ 2 * (es - ecs) = 4 * es * Ls ^ 2 / π ^ 2 - 4 * ts ^ 2 / 3 := by
  subst eecs
  field_simp
  ring

/-- If the squared amplitudes Qa and Qb of two beams of different lengths follow the straight-line law in the squared length with the same strain and thickness, then ts² = 3(Qb·La² − Qa·Lb²)/(4(Lb² − La²)). -/
theorem squared_thickness_from_two_amplitudes (ts es La Lb Qa Qb : ℝ) (hts : 0 < ts) (hes : 0 < es) (hLa : 0 < La) (hLb : 0 < Lb)
    (hne : 4 * (Lb ^ 2 - La ^ 2) ≠ 0) (eQa : Qa = 4 * es * La ^ 2 / π ^ 2 - 4 * ts ^ 2 / 3)
    (eQb : Qb = 4 * es * Lb ^ 2 / π ^ 2 - 4 * ts ^ 2 / 3) :
    3 * (Qb * La ^ 2 - Qa * Lb ^ 2) / (4 * (Lb ^ 2 - La ^ 2)) = ts ^ 2 := by
  subst eQb eQa
  grind

/-- For two beams of equal thickness and lengths Ls and rs·Ls, the difference of their critical strains divided by their sum is (rs² − 1)/(rs² + 1). For rs > 1, this ratio is the half-width of the interval between the two critical strains divided by its midpoint. -/
theorem relative_half_width_of_strain_bracket (Ls ts rs ecs : ℝ) (hLs : 0 < Ls) (hts : 0 < ts) (hrs : 0 < rs)
    (eecs : ecs = π ^ 2 * ts ^ 2 / (3 * Ls ^ 2)) :
    (ecs - π ^ 2 * ts ^ 2 / (3 * (rs * Ls) ^ 2)) / (ecs + π ^ 2 * ts ^ 2 / (3 * (rs * Ls) ^ 2)) = (rs ^ 2 - 1) / (rs ^ 2 + 1) := by
  subst eecs
  field_simp

end BucklingOfClampedMicrobeamsAsA
